import Mathlib

/-!
# Capacitance and energy density of a MIM capacitor at its breakdown limit

A planar metal–insulator–metal capacitor is filled with a homogeneous, linear, lossless dielectric of relative permittivity kk. The field between the plates is uniform, and fringing is neglected. The breakdown field is assumed to be aa/√kk, where aa is a field strength that does not depend on kk or on the thickness. The vacuum permittivity is e0. In the capacitance density, vv is the rated voltage, the largest magnitude that the instantaneous voltage may reach; the smallest admitted thickness is then vv·√kk/aa. In the theorem on the alternating current, vv is instead the amplitude of a sinusoidal voltage vv·sin(w·t), with t the time, w the angular frequency (2π times the frequency) and cc the capacitance.
-/

open Real

namespace CapacitanceAndEnergyDensityOfA

/-- At the smallest admitted thickness vv·√kk/aa, the capacitance per area, e0·kk divided by the thickness, equals e0·aa·√kk/vv. -/
theorem capacitance_per_area_at_minimum_thickness (e0 kk aa vv : ℝ) (he0 : 0 < e0) (hkk : 0 < kk) (haa : 0 < aa) (hvv : 0 < vv) :
    e0 * kk / (vv * √kk / aa) = e0 * aa * √kk / vv := by
  grind

/-- At the breakdown field aa/√kk, the energy per volume of dielectric, half of e0·kk times the field squared, equals e0·aa²/2. -/
theorem energy_density_at_breakdown_field (e0 kk aa : ℝ) (he0 : 0 < e0) (hkk : 0 < kk) (haa : 0 < aa) :
    e0 * kk * (aa / √kk) ^ 2 / 2 = e0 * aa ^ 2 / 2 := by
  grind

/-- The time derivative of the capacitor charge cc·vv·sin(w·t) is the current w·cc·vv·cos(w·t). -/
theorem capacitor_current_from_sinusoidal_charge (t w vv cc : ℝ) (ht : 0 < t) (hw : 0 < w) (hvv : 0 < vv) (hcc : 0 < cc) :
    deriv (fun t ↦ cc * vv * sin (w * t)) t = w * cc * vv * cos (w * t) := by
  have hder : HasDerivAt (fun t ↦ cc * vv * sin (w * t)) _ t :=
    ((hasDerivAt_id' _).const_mul w).sin.const_mul (cc * vv)
  rw [hder.deriv]
  ring

end CapacitanceAndEnergyDensityOfA
